import Mathlib

/-!
# Solvation energy of a charge in a spherical cavity with an ion-free shell

A charge q sits at the centre of a spherical cavity of radius u and permittivity 1, in a solvent of permittivity ep (Gaussian units). Mobile ions respond linearly (linearised Poisson–Boltzmann) with inverse screening length k. Their centres stay beyond radius u + d, so d is the thickness of an ion-free solvent shell; d = 0 means that ions may touch the cavity. The quantities u, k, ep, q and d are taken positive.

The potential inside the cavity is q/r + C. The theorems take as given the result of matching the potentials at the boundaries,

C = −(q/u)(1 − 1/ep) − q·k/[ep·(1 + k(u + d))].

The solvation energy, measured from the bare charge in vacuum, is G = qC/2, and Gd is its value for thickness d. The total apparent charge is defined as Q = u·C.
-/

open Real

namespace SolvationEnergyOfAChargeIn

/-- When the ions may touch the cavity, the energy qC/2 equals −(q²/2u)[1 − 1/(ep·(1 + k·u))]. -/
theorem solvation_energy_at_contact (u k ep q : ℝ) (hu : 0 < u) (hk : 0 < k) (hep : 0 < ep) (hq : 0 < q) :
    q * ((-(q / u)) * (1 - 1 / ep) + (-q) * k / (ep * (1 + k * u))) / 2 = (-(q ^ 2 / (2 * u))) * (1 - 1 / (ep * (1 + k * u))) := by
  field_simp
  ring

/-- The solvation energy with an ion-free shell of thickness d exceeds the energy at contact by q²k²d/[2·ep·(1 + k·u)(1 + k(u + d))]. -/
theorem energy_shift_from_ion_free_shell (u k ep q d Gd : ℝ) (hu : 0 < u) (hk : 0 < k) (hep : 0 < ep) (hq : 0 < q) (hd : 0 < d)
    (eGd : Gd = q * ((-(q / u)) * (1 - 1 / ep) + (-q) * k / (ep * (1 + k * (u + d)))) / 2) :
    Gd - q * ((-(q / u)) * (1 - 1 / ep) + (-q) * k / (ep * (1 + k * u))) / 2 = q ^ 2 * k ^ 2 * d / (2 * ep * (1 + k * u) * (1 + k * (u + d))) := by
  subst eGd
  field_simp
  ring

/-- The first-order change in solvation energy, d times the derivative of G with respect to shell thickness at zero thickness, is q²k²d/[2·ep·(1 + k·u)²]. -/
theorem first_order_energy_shift (u k ep q d : ℝ) (hu : 0 < u) (hk : 0 < k) (hep : 0 < ep) (hq : 0 < q) (hd : 0 < d)
    (hne : ep * (1 + k * (u + 0)) ≠ 0) :
    d * deriv (fun d ↦ q * ((-(q / u)) * (1 - 1 / ep) + (-q) * k / (ep * (1 + k * (u + d)))) / 2) 0 = q ^ 2 * k ^ 2 * d / (2 * ep * (1 + k * u) ^ 2) := by
  have hder : HasDerivAt (fun d ↦ q * ((-(q / u)) * (1 - 1 / ep) + (-q) * k / (ep * (1 + k * (u + d)))) / 2) _ 0 :=
    ((((hasDerivAt_const _ ((-q) * k)).fun_div (((((hasDerivAt_id' _).const_add u).const_mul k).const_add 1).const_mul ep) (by positivity)).const_add ((-(q / u)) * (1 - 1 / ep))).const_mul q).div_const 2
  rw [hder.deriv]
  field_simp
  ring

/-- The first-order change in total apparent charge, d times the derivative of Q with respect to shell thickness at zero thickness, is q·k²·u·d/[ep·(1 + k·u)²]. -/
theorem first_order_apparent_charge_shift (u k ep q d : ℝ) (hu : 0 < u) (hk : 0 < k) (hep : 0 < ep) (hq : 0 < q) (hd : 0 < d)
    (hne : ep * (1 + k * (u + 0)) ≠ 0) :
    d * deriv (fun d ↦ u * ((-(q / u)) * (1 - 1 / ep) + (-q) * k / (ep * (1 + k * (u + d))))) 0 = q * k ^ 2 * u * d / (ep * (1 + k * u) ^ 2) := by
  have hder : HasDerivAt (fun d ↦ u * ((-(q / u)) * (1 - 1 / ep) + (-q) * k / (ep * (1 + k * (u + d))))) _ 0 :=
    (((hasDerivAt_const _ ((-q) * k)).fun_div (((((hasDerivAt_id' _).const_add u).const_mul k).const_add 1).const_mul ep) (by positivity)).const_add ((-(q / u)) * (1 - 1 / ep))).const_mul u
  rw [hder.deriv]
  field_simp
  ring

end SolvationEnergyOfAChargeIn
